import Mathlib

/-!
# Fano resonance: slopes of the mixing angle and of the line profile

A discrete state is coupled to one continuum, and a weak probe excites both, with real matrix elements. The width Γ, the resonance energy Eᵣ, the asymmetry parameter q and the background cross section σ₀ are taken as constant. With the reduced energy ε = 2(E − Eᵣ)/Γ, the cross section is the Fano profile σ/σ₀ = (q + ε)²/(1 + ε²). The mixing angle is Δ = arctan ε − π/2; for an escaping particle it is the extra phase of the continuum wave. The discrete state is spread over the eigenstates with the Lorentzian weight per unit energy (Γ/2π)/((E − Eᵣ)² + Γ²/4). These expressions are taken as given.

In the theorems, x is the detuning E − Eᵣ, w is the full width at half maximum Γ of this Lorentzian, ep is ε, and qs is q.
-/

open Real

namespace FanoResonanceSlopesOfTheMixing

/-- For a positive width w, the derivative of the mixing angle arctan(2x/w) − π/2 with respect to the detuning x equals π times the Lorentzian weight (w/2π)/(x² + w²/4) of the discrete state. -/
theorem mixing_angle_deriv_eq_pi_mul_lorentzian (x w : ℝ) (hw : 0 < w) (hne : x ^ 2 + w ^ 2 / 4 ≠ 0) :
    deriv (fun x ↦ arctan (2 * x / w) - π / 2) x = π * (w / (2 * π)) / (x ^ 2 + w ^ 2 / 4) := by
  have hder : HasDerivAt (fun x ↦ arctan (2 * x / w) - π / 2) _ x :=
    (((hasDerivAt_id' _).const_mul 2).div_const w).arctan.sub_const (π / 2)
  rw [hder.deriv]
  field_simp
  ring

/-- At fixed asymmetry parameter q, the derivative of the Fano profile (q + ε)²/(1 + ε²) with respect to the reduced energy ε is 2(q + ε)(1 − qε)/(1 + ε²)². -/
theorem fano_profile_deriv_reduced_energy (ep qs : ℝ) (hne : 1 + ep ^ 2 ≠ 0) (hne1 : (1 + ep ^ 2) ^ 2 ≠ 0) :
    deriv (fun ep ↦ (qs + ep) ^ 2 / (1 + ep ^ 2)) ep = 2 * (qs + ep) * (1 - qs * ep) / (1 + ep ^ 2) ^ 2 := by
  have hder : HasDerivAt (fun ep ↦ (qs + ep) ^ 2 / (1 + ep ^ 2)) _ ep :=
    (((hasDerivAt_id' _).const_add qs).fun_pow 2).fun_div (((hasDerivAt_id' _).fun_pow 2).const_add 1) hne
  rw [hder.deriv]
  ring

end FanoResonanceSlopesOfTheMixing
